import Mathlib

/-!
# Flexural waves and their echo at a moving splitting front

A straight front parallel to y splits a thin elastic plate, isotropic in its plane, and moves along +x at constant speed vs. Flexural waves of wavenumber k in the unsplit plate have the angular frequency om = k²√(Ds/ms), where Ds is the bending stiffness per unit width and ms the mass per unit area.

A wave running along +x with phase velocity vs, and thus angular frequency k·vs, is reflected by a straight edge at rest. The outward normal of the edge is (cos be, sin be), at the angle be to the x axis, and the direction along the edge is (−sin be, cos be). The reflected wave, or echo, has the wave vector components kx = k(1 − 2cos² be) and ky = −2k cos be sin be. The front passes the point (x, y) at time x/vs.
-/

open Real

namespace FlexuralWavesAndTheirEchoAt

/-- For flexural waves in a thin plate, the group velocity, which is the derivative of the angular frequency with respect to k, is twice the phase velocity om/k. -/
theorem group_velocity_eq_twice_phase_velocity (k Ds ms om : ℝ) (hk : 0 < k) (hDs : 0 < Ds) (hms : 0 < ms)
    (eom : om = k ^ 2 * √(Ds / ms)) :
    deriv (fun k ↦ k ^ 2 * √(Ds / ms)) k = 2 * om / k := by
  subst eom
  have hder : HasDerivAt (fun k ↦ k ^ 2 * √(Ds / ms)) _ k :=
    ((hasDerivAt_id' _).fun_pow 2).mul_const (√(Ds / ms))
  rw [hder.deriv]
  field_simp
  ring

/-- The reflected wave vector has the component −k sin be along the edge, equal to that of the incident wave vector (k, 0). -/
theorem reflected_wave_vector_component_along_edge (k be kx ky : ℝ) (hk : 0 < k) (hbe : 0 < be) (ekx : kx = k * (1 - 2 * (cos be) ^ 2))
    (eky : ky = (-2) * k * cos be * sin be) :
    ky * cos be - kx * sin be = (-k) * sin be := by
  subst eky ekx
  ring

/-- When the front passes the point (x, y), the phase of the echo there is −2k cos be times the coordinate x cos be + y sin be along the edge normal. -/
theorem echo_phase_at_front_passage (x y k vs be : ℝ) (hx : 0 < x) (hy : 0 < y) (hk : 0 < k) (hvs : 0 < vs) (hbe : 0 < be) :
    k * (1 - 2 * (cos be) ^ 2) * x + (-2) * k * cos be * sin be * y - k * vs * (x / vs) = (-2) * k * cos be * (x * cos be + y * sin be) := by
  field_simp
  ring

end FlexuralWavesAndTheirEchoAt
